import Mathlib

/-!
# Ion collisions in an amorphous target: energy transfer and wrong impact-parameter sampling

An ion crosses randomly placed atoms of uniform number density Ns in straight flights of length Ls, each ending in one classical elastic collision with impact parameter pp. The partner comes from a cylinder holding one atom on average, of radius p_max = 1/√(π·Ns·Ls).

The potential is K(1/r − 1/a) for r < a and zero beyond. With x = pp/a < 1, the energy transferred, as a fraction of its head-on value, is g(x) = (1 − x²)/(1 + ks²x²). Here ks² = (1 + 2β)/β², β = K/(2aE_c), and E_c is the centre-of-mass energy.

Sampling pp uniformly between 0 and p_max is wrong; pp² should be uniform. The wrong rule gives a ring of width dp the probability dp/p_max, while the ring sweeps out the volume 2π·pp·Ls·dp. Their quotient is the atom density that this rule simulates.
-/

open Real

namespace IonCollisionsInAnAmorphousTarget

/-- For positive x and ks, the expression g(x) = (1 − x²)/(1 + ks²x²) for the energy-transfer fraction decomposes as (1 + 1/ks²)/(1 + ks²x²) − 1/ks². -/
theorem energy_transfer_fraction_partial_fractions (x ks : ℝ) (hx : 0 < x) (hks : 0 < ks) :
    (1 - x ^ 2) / (1 + ks ^ 2 * x ^ 2) = (1 + 1 / ks ^ 2) / (1 + ks ^ 2 * x ^ 2) - 1 / ks ^ 2 := by
  field_simp
  ring

/-- For positive pp, Ns and Ls, and with p_max = 1/√(π·Ns·Ls), the density 1/(2π·pp·Ls·p_max) simulated by uniform sampling of the impact parameter equals Ns·p_max/(2·pp). -/
theorem density_simulated_by_uniform_impact_parameter_sampling (pp Ns Ls : ℝ) (hpp : 0 < pp) (hNs : 0 < Ns) (hLs : 0 < Ls) :
    √(π * Ns * Ls) / (2 * π * pp * Ls) = Ns / (2 * pp * √(π * Ns * Ls)) := by
  grind

end IonCollisionsInAnAmorphousTarget
